import Mathlib

/-!
# Levelling a copper dish by polishing with a spring-bed pad

A rigid wafer with copper (area fraction f) and dielectric (fraction 1−f) is polished by a pad of independent springs touching both, with stiffness ks per unit area and mean pressure Ps. The dish x is dielectric height minus copper height; ddot is its time derivative. The pressures are taken as pms = Ps−(1−f)·ks·x on copper and pds = Ps+f·ks·x on dielectric. By Preston's law, each surface descends at its blanket rate times its pressure divided by Ps. The blanket rates are a for copper and rds = a+b for dielectric, so b > 0 is their difference. Further, rbs = (1−f)·a+f·rds is a weighted rate, taus = Ps/(ks·rbs) the time constant, dps = b·taus the steady copper protrusion, Ds the initial dish, and sol the dish at time tt.
-/

open Real

namespace LevellingACopperDishByPolishing

/-- For a positive dish, the area-weighted mean of the pressures on copper and dielectric equals the applied pressure Ps. -/
theorem site_pressures_balance_load (x Ps ks f pds pms : ℝ) (hx : 0 < x) (hPs : 0 < Ps) (hks : 0 < ks) (hf : 0 < f)
    (epds : pds = Ps + f * ks * x) (epms : pms = Ps - (1 - f) * ks * x) :
    f * pms + (1 - f) * pds = Ps := by
  subst epms epds
  ring

/-- For a positive dish x, the pressure on the dielectric exceeds that on the copper by ks·x. -/
theorem pressure_difference_eq_stiffness_mul_dish (x Ps ks f pds pms : ℝ) (hx : 0 < x) (hPs : 0 < Ps) (hks : 0 < ks) (hf : 0 < f)
    (epds : pds = Ps + f * ks * x) (epms : pms = Ps - (1 - f) * ks * x) :
    pds - pms = ks * x := by
  subst epms epds
  ring

/-- For a positive dish x, the rate of change of the dish, which is the copper removal rate minus the dielectric removal rate, equals −(x + dps)/taus. -/
theorem dish_rate_has_relaxation_form (x Ps ks a b f pds pms rds ddot rbs taus dps : ℝ) (hx : 0 < x) (hPs : 0 < Ps)
    (hks : 0 < ks) (ha : 0 < a) (hb : 0 < b) (hf : 0 < f) (hne : ks * rbs ≠ 0)
    (hne1 : taus ≠ 0) (epds : pds = Ps + f * ks * x) (epms : pms = Ps - (1 - f) * ks * x)
    (erds : rds = a + b) (eddot : ddot = (a * pms - rds * pds) / Ps)
    (erbs : rbs = (1 - f) * a + f * rds) (etaus : taus = Ps / (ks * rbs))
    (edps : dps = b * taus) :
    ddot = (-(x + dps)) / taus := by
  subst edps etaus erbs eddot erds epms epds
  grind

/-- At every positive time tt, the derivative of the dish −dps + (Ds + dps)·exp(−tt/taus) equals the copper removal rate minus the dielectric removal rate, both evaluated at that dish. -/
theorem exponential_dish_solves_rate_equation (tt Ps ks a b Ds f rds rbs taus dps sol : ℝ) (htt : 0 < tt) (hPs : 0 < Ps) (hks : 0 < ks)
    (ha : 0 < a) (hb : 0 < b) (hDs : 0 < Ds) (hf : 0 < f) (hne : ks * rbs ≠ 0)
    (hne1 : taus ≠ 0) (hne2 : ks * ((1 - f) * a + f * (a + b)) ≠ 0)
    (hne3 : Ps / (ks * ((1 - f) * a + f * (a + b))) ≠ 0) (erds : rds = a + b)
    (erbs : rbs = (1 - f) * a + f * rds) (etaus : taus = Ps / (ks * rbs))
    (edps : dps = b * taus) (esol : sol = (-dps) + (Ds + dps) * exp ((-tt) / taus)) :
    deriv (fun tt ↦ (-(b * (Ps / (ks * ((1 - f) * a + f * (a + b)))))) + (Ds + b * (Ps / (ks * ((1 - f) * a + f * (a + b))))) * exp ((-tt) / (Ps / (ks * ((1 - f) * a + f * (a + b)))))) tt = (a * (Ps - (1 - f) * ks * sol) - (a + b) * (Ps + f * ks * sol)) / Ps := by
  subst esol edps etaus erbs erds
  have hder : HasDerivAt (fun tt ↦ (-(b * (Ps / (ks * ((1 - f) * a + f * (a + b)))))) + (Ds + b * (Ps / (ks * ((1 - f) * a + f * (a + b))))) * exp ((-tt) / (Ps / (ks * ((1 - f) * a + f * (a + b)))))) _ tt :=
    (((hasDerivAt_id' _).fun_neg.div_const (Ps / (ks * ((1 - f) * a + f * (a + b))))).exp.const_mul (Ds + b * (Ps / (ks * ((1 - f) * a + f * (a + b)))))).const_add (-(b * (Ps / (ks * ((1 - f) * a + f * (a + b))))))
  rw [hder.deriv]
  grind

/-- At time zero, the expression −dps + (Ds + dps)·exp(−tt/taus) equals the initial dish Ds. -/
theorem exponential_dish_starts_at_initial_dish (Ps ks a b Ds f : ℝ) (hPs : 0 < Ps) (hks : 0 < ks) (ha : 0 < a) (hb : 0 < b)
    (hDs : 0 < Ds) (hf : 0 < f) (hne : ks * ((1 - f) * a + f * (a + b)) ≠ 0)
    (hne1 : Ps / (ks * ((1 - f) * a + f * (a + b))) ≠ 0) :
    (-(b * (Ps / (ks * ((1 - f) * a + f * (a + b)))))) + (Ds + b * (Ps / (ks * ((1 - f) * a + f * (a + b))))) * exp ((-0) / (Ps / (ks * ((1 - f) * a + f * (a + b))))) = Ds := by
  norm_num

/-- When the dish is zero, its rate of change is −(rds − a), the negative of the difference between the dielectric and copper blanket rates. -/
theorem dish_rate_at_level_surface (Ps ks a b f rds : ℝ) (hPs : 0 < Ps) (hks : 0 < ks) (ha : 0 < a) (hb : 0 < b)
    (hf : 0 < f) (erds : rds = a + b) :
    (a * (Ps - (1 - f) * ks * 0) - (a + b) * (Ps + f * ks * 0)) / Ps = -(rds - a) := by
  subst erds
  field_simp
  ring

/-- At the steady dish −dps, the pressure on the copper is Ps·rds/rbs. -/
theorem copper_pressure_at_steady_protrusion (Ps ks a b f rds rbs taus dps : ℝ) (hPs : 0 < Ps) (hks : 0 < ks) (ha : 0 < a)
    (hb : 0 < b) (hf : 0 < f) (hne : ks * rbs ≠ 0) (hne1 : rbs ≠ 0) (erds : rds = a + b)
    (erbs : rbs = (1 - f) * a + f * rds) (etaus : taus = Ps / (ks * rbs))
    (edps : dps = b * taus) :
    Ps - (1 - f) * ks * (-dps) = Ps * rds / rbs := by
  subst edps etaus erbs erds
  field_simp
  ring

/-- At the steady dish −dps, the pressure on the dielectric is Ps·a/rbs. -/
theorem dielectric_pressure_at_steady_protrusion (Ps ks a b f rds rbs taus dps : ℝ) (hPs : 0 < Ps) (hks : 0 < ks) (ha : 0 < a)
    (hb : 0 < b) (hf : 0 < f) (hne : ks * rbs ≠ 0) (hne1 : rbs ≠ 0) (erds : rds = a + b)
    (erbs : rbs = (1 - f) * a + f * rds) (etaus : taus = Ps / (ks * rbs))
    (edps : dps = b * taus) :
    Ps + f * ks * (-dps) = Ps * a / rbs := by
  subst edps etaus erbs erds
  field_simp
  ring

/-- At the dish Ps/((1 − f)·ks), where the pressure on the copper vanishes, the rate of change of the dish is −rds/(1 − f). -/
theorem dish_rate_at_contact_limit (Ps ks a b f rds : ℝ) (hPs : 0 < Ps) (hks : 0 < ks) (ha : 0 < a) (hb : 0 < b)
    (hf : 0 < f) (hne : (1 - f) * ks ≠ 0) (hne1 : 1 - f ≠ 0) (erds : rds = a + b) :
    (a * (Ps - (1 - f) * ks * (Ps / ((1 - f) * ks))) - (a + b) * (Ps + f * ks * (Ps / ((1 - f) * ks)))) / Ps = (-rds) / (1 - f) := by
  subst erds
  field_simp
  ring

end LevellingACopperDishByPolishing
